import Mathlib

/-!
# Low-frequency dispersion of the first hyperpolarizability

A molecule with fixed nuclei, a real Hamiltonian and a nondegenerate ground state couples to an electric field through its dipole, without damping. The incoming angular frequencies are w1 and w2, w0 = −w1 − w2 is minus their sum, and wL2 = w0² + w1² + w2². Well below the lowest excitation frequency, permutation symmetry and evenness under reversal of all frequencies give the diagonal first hyperpolarizability the expansion β_zzz = β₀[1 + Ac·wL2 + Bc·wL2² + …]. Here β₀ is its nonzero static value, and the coefficients Ac and Bc are the same for every process. This expansion is taken as given. With u the angular frequency of the incident light, (w0; w1, w2) is (−u; u, 0) for the Pockels effect and (−2u; u, u) for second-harmonic generation.
-/

open Real

namespace LowFrequencyDispersionOfTheFirst

/-- For the Pockels effect, with frequencies (−u; u, 0), the sum of the squared frequencies is 2u². -/
theorem pockels_sum_of_squared_frequencies (u : ℝ) (hu : 0 < u) :
    ((-u) - 0) ^ 2 + u ^ 2 + 0 ^ 2 = 2 * u ^ 2 := by
  ring

/-- For second-harmonic generation, with frequencies (−2u; u, u), the sum of the squared frequencies is 6u². -/
theorem second_harmonic_sum_of_squared_frequencies (u : ℝ) (hu : 0 < u) :
    ((-u) - u) ^ 2 + u ^ 2 + u ^ 2 = 6 * u ^ 2 := by
  ring

/-- Truncated at fourth order, β_zzz/β₀ is P = 1 + 2·Ac·u² + 4·Bc·u⁴ for the Pockels effect and SH = 1 + 6·Ac·u² + 36·Bc·u⁴ for second-harmonic generation. For positive u, Ac and Bc, the combination (3P − SH)/2 equals 1 − 12·Bc·u⁴, with no quadratic term. -/
theorem pockels_second_harmonic_combination_cancels_quadratic_term (u Ac Bc : ℝ) (hu : 0 < u) (hAc : 0 < Ac) (hBc : 0 < Bc) :
    (3 * (1 + 2 * Ac * u ^ 2 + 4 * Bc * u ^ 4) - (1 + 6 * Ac * u ^ 2 + 36 * Bc * u ^ 4)) / 2 = 1 - 12 * Bc * u ^ 4 := by
  ring

end LowFrequencyDispersionOfTheFirst
